import Mathlib

/-!
# Phonon reflection where atomic planes meet a coarser mesh

A plane wave of angular frequency ω travels along [001] in a Cu crystal, from resolved atomic planes of spacing a into a mesh of lumped linear finite elements of length h > a. Forces are harmonic and couple nearest planes only, and both regions have the same density and modulus, hence the same long-wavelength sound speed c. In the theorems, n = h/a, y = ωa/(2c) and u = y². Below the mesh cut-off, ny < 1, the group speeds divided by c are √(1 − y²) in the planes and √(1 − n²y²) in the mesh. The reflection amplitude rn, the ratio of reflected to incident displacement amplitude, is taken as the difference of these two values (planes minus mesh) over their sum.
-/

open Real

namespace PhononReflectionWhereAtomicPlanesMeet

/-- The squared ratio of the group speed in the mesh to that in the atomic planes, (1 − n²u)/(1 − u), has the derivative (1 − n²)/(1 − u)² with respect to u. -/
theorem deriv_sq_group_speed_ratio (n u : ℝ) (hn : 0 < n) (hu : 0 < u) (hne : 1 - u ≠ 0) (hne1 : (1 - u) ^ 2 ≠ 0) :
    deriv (fun u ↦ (1 - n ^ 2 * u) / (1 - u)) u = (1 - n ^ 2) / (1 - u) ^ 2 := by
  have hder : HasDerivAt (fun u ↦ (1 - n ^ 2 * u) / (1 - u)) _ u :=
    (((hasDerivAt_id' _).const_mul (n ^ 2)).const_sub 1).fun_div ((hasDerivAt_id' _).const_sub 1) hne
  rw [hder.deriv]
  ring

/-- For the given reflection amplitude rn, the transmitted energy fraction 1 − rn² equals four times the product of the two group speeds divided by the square of their sum. -/
theorem transmitted_energy_fraction_eq (y n rn : ℝ) (hy : 0 < y) (hn : 0 < n) (hne : √(1 - y ^ 2) + √(1 - n ^ 2 * y ^ 2) ≠ 0)
    (hne1 : (√(1 - y ^ 2) + √(1 - n ^ 2 * y ^ 2)) ^ 2 ≠ 0)
    (ern : rn = (√(1 - y ^ 2) - √(1 - n ^ 2 * y ^ 2)) / (√(1 - y ^ 2) + √(1 - n ^ 2 * y ^ 2))) :
    1 - rn ^ 2 = 4 * √(1 - y ^ 2) * √(1 - n ^ 2 * y ^ 2) / (√(1 - y ^ 2) + √(1 - n ^ 2 * y ^ 2)) ^ 2 := by
  subst ern
  grind

end PhononReflectionWhereAtomicPlanesMeet
